import Mathlib

/-!
# Alignment mark position from two diffraction orders

An alignment mark of period p consists of shallow, lopsided grooves. A sensor reads its position from pairs of diffraction orders ±nn and ±mm. For a weak phase mark, the reading of order nn is modelled as cc − aa·nn² + bb·nn⁴, and likewise for mm. Here cc is the centroid of the groove's depth profile, aa = (2π/p)²·K/6 and bb = (2π/p)⁴·κ₅/120, where K and κ₅ are the third and fifth cumulants of the normalised depth profile.

For an example groove, u is the distance from its left edge divided by its width, and the depth divided by the greatest depth is (27/4)·u·(1 − u)² for u from 0 to 1.
-/

open Real

namespace AlignmentMarkPositionFromTwoDiffraction

/-- For modelled readings x_nn and x_mm with positive cc, aa and bb and nn² ≠ mm², the combination (mm²·x_nn − nn²·x_mm)/(mm² − nn²) equals the centroid cc minus bb·nn²·mm². The skewness coefficient aa cancels. -/
theorem extrapolated_position_eq_centroid_sub_remainder (nn mm cc aa bb : ℝ) (hnn : 0 < nn) (hmm : 0 < mm) (hcc : 0 < cc) (haa : 0 < aa)
    (hbb : 0 < bb) (hne : mm ^ 2 - nn ^ 2 ≠ 0) :
    (mm ^ 2 * (cc - aa * nn ^ 2 + bb * nn ^ 4) - nn ^ 2 * (cc - aa * mm ^ 2 + bb * mm ^ 4)) / (mm ^ 2 - nn ^ 2) = cc - bb * nn ^ 2 * mm ^ 2 := by
  field_simp
  ring

/-- For u > 0, the derivative of the relative depth (27/4)·u·(1 − u)² with respect to u is (27/4)·(1 − u)·(1 − 3u). -/
theorem deriv_groove_depth_profile (u : ℝ) (hu : 0 < u) :
    deriv (fun u ↦ 27 / 4 * u * (1 - u) ^ 2) u = 27 / 4 * (1 - u) * (1 - 3 * u) := by
  have hder : HasDerivAt (fun u ↦ 27 / 4 * u * (1 - u) ^ 2) _ u :=
    ((hasDerivAt_id' _).const_mul (27 / 4)).fun_mul (((hasDerivAt_id' _).const_sub 1).fun_pow 2)
  rw [hder.deriv]
  ring

end AlignmentMarkPositionFromTwoDiffraction
